import Mathlib

/-!
# Forward-scattering sum rule and collision-rate algebra in a Fermi liquid

Quasiparticles collide, 1+2→3+4, on the spherical Fermi surface of an unpolarised spin-1/2 Fermi liquid. With θ the angle between the incoming momenta, uv = 1 − cos θ; ph is the angle φ between incoming and outgoing relative momenta; c13, c14 are cosines of the angles from momentum 1 to momenta 3, 4. ms is the effective mass m*, pf the Fermi momentum p_F, hb is ħ, and N(0) = m*p_F/(π²ħ³) the density of states. Ts, Tt are the singlet and triplet amplitudes. N(0) times the forward amplitude is Aˢ + Aᵃ σ·σ′ (σ, σ′: Pauli matrices); g0s, g1s, g0a, g1a are the Legendre coefficients A₀ˢ, A₁ˢ, A₀ᵃ, A₁ᵃ, higher ones assumed zero. Antisymmetry gives the sum rule A₀ˢ+A₀ᵃ+A₁ˢ+A₁ᵃ = 0, taken here as a hypothesis. f1 is the Landau parameter F₁ of either channel (s or a), amp1 the corresponding A₁.
-/

open Real

namespace ForwardScatteringSumRuleAndCollision

/-- For a positive Landau parameter F₁ and A₁ = F₁/(1 + F₁/3), the product of 1 − A₁/3 and 1 + F₁/3 is 1. -/
theorem landau_denominators_product_eq_one (f1 amp1 : ℝ) (hf1 : 0 < f1) (eamp1 : amp1 = f1 / (1 + f1 / 3)) :
    (1 - amp1 / 3) * (1 + f1 / 3) = 1 := by
  subst eamp1
  field_simp
  ring

/-- Given the sum rule, the dimensionless singlet forward amplitude (A₀ˢ − 3A₀ᵃ) + (A₁ˢ − 3A₁ᵃ) cos θ equals S − C(1 − cos θ), with S = 4(A₀ˢ + A₁ˢ) and C = 3(A₀ˢ + A₀ᵃ) + 4A₁ˢ. -/
theorem singlet_forward_amplitude_under_sum_rule (uv g0s g0a g1s g1a : ℝ) (eg1a : g1a = -(g0s + g0a + g1s)) :
    g0s - 3 * g0a + (g1s - 3 * g1a) * (1 - uv) = 4 * (g0s + g1s) - (3 * (g0s + g0a) + 4 * g1s) * uv := by
  subst eg1a
  ring

/-- Given the sum rule, the dimensionless triplet forward amplitude (A₀ˢ + A₀ᵃ) + (A₁ˢ + A₁ᵃ) cos θ equals (A₀ˢ + A₀ᵃ)(1 − cos θ). -/
theorem triplet_forward_amplitude_under_sum_rule (uv g0s g0a g1s g1a : ℝ) (eg1a : g1a = -(g0s + g0a + g1s)) :
    g0s + g0a + (g1s + g1a) * (1 - uv) = (g0s + g0a) * uv := by
  subst eg1a
  ring

/-- The square of the antiparallel-spin amplitude (Ts + Tt)/2 plus half the square of the parallel-spin amplitude Tt equals (Ts² + 3Tt²)/4 + Ts·Tt/2. -/
theorem collision_weight_in_singlet_and_triplet_amplitudes (Ts Tt : ℝ) :
    ((Ts + Tt) / 2) ^ 2 + Tt ^ 2 / 2 = (Ts ^ 2 + 3 * Tt ^ 2) / 4 + Ts * Tt / 2 := by
  ring

/-- The prefactors 2πm*p_F and m*²/(2p_F) of the integration measures for momenta 2 and 3, multiplied by the angular normalisation 4π, give 4π²m*³. -/
theorem momentum_measure_prefactor (ms pf : ℝ) (hms : 0 < ms) (hpf : 0 < pf) :
    2 * π * ms * pf * (ms ^ 2 / (2 * pf)) * 4 * π = 4 * π ^ 2 * ms ^ 3 := by
  field_simp

/-- The product of the golden-rule factor 2π/ħ, the phase-space factor 4π²m*³/(2πħ)⁶, the factor 1/N(0)² and the factor 1/2 from the energy integral equals π/(32ħE_F), where E_F = p_F²/(2m*). -/
theorem collision_rate_prefactor_in_terms_of_fermi_energy (ms pf hb : ℝ) (hms : 0 < ms) (hpf : 0 < pf) (hhb : 0 < hb) :
    2 * π / hb * 4 * π ^ 2 * ms ^ 3 / (2 * π * hb) ^ 6 / (ms * pf / (π ^ 2 * hb ^ 3)) ^ 2 / 2 = π / (32 * hb * pf ^ 2 / (2 * ms)) := by
  field_simp
  ring

/-- The outgoing direction cosines c13 = 1 − uv(1 − cos φ)/2 and c14 = 1 − uv(1 + cos φ)/2 add up to 1 + cos θ. This expresses momentum conservation along the direction of momentum 1. -/
theorem outgoing_cosines_sum_eq_one_add_cos_theta (ph uv c13 c14 : ℝ) (ec13 : c13 = 1 - uv * (1 - cos ph) / 2)
    (ec14 : c14 = 1 - uv * (1 + cos ph) / 2) :
    c13 + c14 = 1 + (1 - uv) := by
  subst ec14 ec13
  ring

end ForwardScatteringSumRuleAndCollision
